import Mathlib

/-!
# Pinching of a resist line with Gaussian width fluctuations

A resist line has a local width that varies along its length as a stationary Gaussian process. The standard deviation of the width is sg, and its covariance at separation τ is sg² exp(−τ²/xi²), so xi is the distance at which the correlation has fallen to 1/e. The line pinches where the width falls below a critical value. D is the mean width minus this critical width, and u = D/sg is the same margin in units of the standard deviation. The correlation between the widths at two points is r. The mean number ν of downward crossings of the critical width per unit length of line is taken as ν = √2/(2π xi) · exp(−D²/(2 sg²)), and its logarithm is written out as log(√2/(2π xi)) − D²/(2 sg²).
-/

open Real

namespace PinchingOfAResistLineWith

/-- The joint density of two standard normal variables with correlation r, taken where both equal u, is exp(−u²/(1 + r))/(2π√(1 − r²)). -/
theorem bivariate_normal_density_at_equal_levels (r u : ℝ) (hr : 0 < r) (hu : 0 < u) (hne : 2 * π * √(1 - r ^ 2) ≠ 0)
    (hne1 : 2 * (1 - r ^ 2) ≠ 0) :
    exp ((-(u ^ 2 - 2 * r * u * u + u ^ 2)) / (2 * (1 - r ^ 2))) / (2 * π * √(1 - r ^ 2)) = exp ((-u ^ 2) / (1 + r)) / (2 * π * √(1 - r ^ 2)) := by
  grind

/-- The logarithmic derivative ∂ln ν/∂ln sg of the crossing density with respect to the standard deviation of the width is D²/sg², the square of the margin u. -/
theorem log_sensitivity_of_crossing_density_to_width_deviation (xi D sg : ℝ) (hxi : 0 < xi) (hD : 0 < D) (hsg : 0 < sg) :
    sg * deriv (fun sg ↦ log (√2 / (2 * π * xi)) - D ^ 2 / (2 * sg ^ 2)) sg = D ^ 2 / sg ^ 2 := by
  have hder : HasDerivAt (fun sg ↦ log (√2 / (2 * π * xi)) - D ^ 2 / (2 * sg ^ 2)) _ sg :=
    ((hasDerivAt_const _ (D ^ 2)).fun_div (((hasDerivAt_id' _).fun_pow 2).const_mul 2) (by positivity)).const_sub (log (√2 / (2 * π * xi)))
  rw [hder.deriv]
  field_simp
  ring

/-- The logarithmic derivative ∂ln ν/∂ln xi of the crossing density with respect to the correlation length is −1. -/
theorem log_sensitivity_of_crossing_density_to_correlation_length (xi D sg : ℝ) (hxi : 0 < xi) (hD : 0 < D) (hsg : 0 < sg) :
    xi * deriv (fun xi ↦ log (√2 / (2 * π * xi)) - D ^ 2 / (2 * sg ^ 2)) xi = -1 := by
  have hder : HasDerivAt (fun xi ↦ log (√2 / (2 * π * xi)) - D ^ 2 / (2 * sg ^ 2)) _ xi :=
    (((hasDerivAt_const _ (√2)).fun_div ((hasDerivAt_id' _).const_mul (2 * π)) (by positivity)).log (by positivity)).sub_const (D ^ 2 / (2 * sg ^ 2))
  rw [hder.deriv]
  field_simp
  ring

end PinchingOfAResistLineWith
